import Mathlib

/-!
# Point charge and dipole above a dielectric surface

A linear, isotropic, homogeneous dielectric of relative permittivity er fills the half-space w < 0, with vacuum above it and no free charge on the flat boundary w = 0. Electrostatics applies.

A point charge q sits on the w axis at height z; r is the distance of the field point from this axis. The trial potentials, multiplied by 4πε₀, are those of q and an image charge −(er − 1)/(er + 1)·q at w = −z for the vacuum, and of a charge 2q/(er + 1) at w = z for the solid.

For a point dipole of fixed magnitude P at height z, th is the angle between the dipole and the outward surface normal. Ew and Ex are the components of its image field along the normal and along the dipole's projection on the surface. G stands for (er − 1)/(er + 1)/(4πε₀).
-/

open Real

namespace PointChargeAndDipoleAboveA

/-- At the dielectric surface, the vacuum potential of the charge and its image equals the potential in the solid. -/
theorem potential_continuous_at_surface (q er z r : ℝ) (hq : 0 < q) (her : 0 < er) (hz : 0 < z) (hr : 0 < r)
    (hne : √(r ^ 2 + (0 - z) ^ 2) ≠ 0) (hne1 : √(r ^ 2 + (0 + z) ^ 2) ≠ 0) :
    q / √(r ^ 2 + (0 - z) ^ 2) - (er - 1) / (er + 1) * q / √(r ^ 2 + (0 + z) ^ 2) = 2 * q / (er + 1) / √(r ^ 2 + (0 - z) ^ 2) := by
  field_simp
  ring

/-- At the dielectric surface, the normal derivative of the vacuum potential equals er times that of the potential in the solid. The normal component of the displacement is thus continuous. -/
theorem normal_displacement_continuous_at_surface (q er z r : ℝ) (hq : 0 < q) (her : 0 < er) (hz : 0 < z) (hr : 0 < r)
    (hne : √(r ^ 2 + (0 - z) ^ 2) ≠ 0) (hne1 : √(r ^ 2 + (0 + z) ^ 2) ≠ 0) :
    deriv (fun w ↦ q / √(r ^ 2 + (w - z) ^ 2) - (er - 1) / (er + 1) * q / √(r ^ 2 + (w + z) ^ 2)) 0 = er * deriv (fun w ↦ 2 * q / (er + 1) / √(r ^ 2 + (w - z) ^ 2)) 0 := by
  have hder1 : HasDerivAt (fun w ↦ q / √(r ^ 2 + (w - z) ^ 2) - (er - 1) / (er + 1) * q / √(r ^ 2 + (w + z) ^ 2)) _ 0 :=
    ((hasDerivAt_const _ q).fun_div (((((hasDerivAt_id' _).sub_const z).fun_pow 2).const_add (r ^ 2)).sqrt (by positivity)) (by positivity)).fun_sub ((hasDerivAt_const _ ((er - 1) / (er + 1) * q)).fun_div (((((hasDerivAt_id' _).add_const z).fun_pow 2).const_add (r ^ 2)).sqrt (by positivity)) (by positivity))
  have hder2 : HasDerivAt (fun w ↦ 2 * q / (er + 1) / √(r ^ 2 + (w - z) ^ 2)) _ 0 :=
    (hasDerivAt_const _ (2 * q / (er + 1))).fun_div (((((hasDerivAt_id' _).sub_const z).fun_pow 2).const_add (r ^ 2)).sqrt (by positivity)) (by positivity)
  rw [hder1.deriv, hder2.deriv]
  field_simp
  ring

/-- The negative derivative of the image energy −G·P²·(1 + cos² th)/(16z³) with respect to th equals the torque of the image field on the dipole, in the sense of increasing th. -/
theorem neg_deriv_image_energy_eq_torque (z G P th Ew Ex : ℝ) (hz : 0 < z) (hG : 0 < G) (hP : 0 < P)
    (eEw : Ew = 2 * G * P * cos th / (8 * z ^ 3)) (eEx : Ex = G * P * sin th / (8 * z ^ 3)) :
    -deriv (fun th ↦ (-G) * P ^ 2 * (1 + (cos th) ^ 2) / (16 * z ^ 3)) th = P * cos th * Ex - P * sin th * Ew := by
  subst eEx eEw
  have hder : HasDerivAt (fun th ↦ (-G) * P ^ 2 * (1 + (cos th) ^ 2) / (16 * z ^ 3)) _ th :=
    ((((hasDerivAt_id' _).cos.fun_pow 2).const_add 1).const_mul ((-G) * P ^ 2)).div_const (16 * z ^ 3)
  rw [hder.deriv]
  ring

end PointChargeAndDipoleAboveA
